import Mathlib

/-!
# Phonon scattering by oxide spheres in silicon: flux continuity and the large-sphere limit

Oxide precipitates in silicon are modelled as spheres that scatter phonons, which are described by a scalar displacement. The stiffness, which multiplies the displacement gradient to give the flux, is m in silicon and m1 in the oxide.

For a sphere small compared with the wavelength, the gradient part of the incident wave is treated as quasi-static. At distance x from the centre and angle θ from the incident direction, the displacement is proportional to (1 − β)·x·cos θ inside a sphere of radius R and to (x − β·R³/x²)·cos θ outside, with β = (m1 − m)/(m1 + 2·m).

For spheres large compared with the wavelength, r is the sphere radius. The spheres scatter independently, and each has the limiting total cross-section 2πr², taken from a weak-contrast model at large phase shift. Their number density per unit volume fraction is 3/(4πr³).
-/

open Real

namespace PhononScatteringByOxideSpheresIn

/-- With β = (m1 − m)/(m1 + 2·m), the flux factor m·(1 + 2β) outside the sphere equals the factor m1·(1 − β) inside, for positive stiffnesses. -/
theorem dipole_coefficient_satisfies_flux_continuity (m m1 : ℝ) (hm : 0 < m) (hm1 : 0 < m1) :
    m * (1 + 2 * (m1 - m) / (m1 + 2 * m)) = m1 * (1 - (m1 - m) / (m1 + 2 * m)) := by
  field_simp
  ring

/-- The number density of spheres per unit volume fraction, 3/(4πr³), times the cross-section 2πr² equals 3/(2r). -/
theorem large_sphere_scattering_per_volume_fraction (r : ℝ) (hr : 0 < r) :
    3 / (4 * π * r ^ 3) * 2 * π * r ^ 2 = 3 / (2 * r) := by
  field_simp
  ring

end PhononScatteringByOxideSpheresIn
